import Mathlib

/-!
# Damping-like and field-like torque efficiencies from a ferromagnet thickness series

An alternating current of density amplitude J flows in a nonmagnetic metal of thickness tn below a ferromagnet of thickness tF. It drives the magnetization through the damping-like effective field hD and the total in-plane field hP, the sum of the Oersted field J·tn/2 and the field-like effective field. The torque efficiencies are xd (damping-like) and xf (field-like), both positive here. hb is the reduced Planck constant, ee the elementary charge and Bq = μ₀Mₛ, with Mₛ the saturation magnetization. The apparent efficiency is (ee·Bq·tF·tn/hb)·hD/hP.

For two samples that differ in ferromagnet thickness, ta and tb are these thicknesses, and qa and qb are the corresponding ratios hD/hP. With kp = ee·Bq·tn/hb, each ratio is taken as xd/(kp·t + xf), where t is the sample's ferromagnet thickness.
-/

open Real

namespace DampingLikeAndFieldLikeTorque

/-- The reciprocal of the apparent efficiency equals the reciprocal of the damping-like efficiency times 1 + ħξ_FL/(e μ₀Mₛ t_F t_N), where ξ_FL is the field-like efficiency and t_F and t_N are the thicknesses of the ferromagnet and the metal. -/
theorem inv_apparent_efficiency_eq (J tF hb ee Bq tn xd xf hD hP : ℝ) (hJ : 0 < J) (htF : 0 < tF) (hhb : 0 < hb)
    (hee : 0 < ee) (hBq : 0 < Bq) (htn : 0 < tn) (hxd : 0 < xd) (hxf : 0 < xf)
    (ehD : hD = hb * xd * J / (2 * ee * Bq * tF))
    (ehP : hP = J * tn / 2 + hb * xf * J / (2 * ee * Bq * tF)) :
    1 / (ee * Bq * tF * tn / hb * hD / hP) = 1 / xd * (1 + hb * xf / (ee * Bq * tF * tn)) := by
  subst ehP ehD
  field_simp

/-- The damping-like efficiency equals kp times the thickness difference of the two ferromagnets, divided by the difference of their reciprocal field ratios, provided that the latter difference is not zero. -/
theorem damping_like_efficiency_from_two_thicknesses (xd xf kp ta tb qa qb : ℝ) (hxd : 0 < xd) (hxf : 0 < xf) (hkp : 0 < kp) (hta : 0 < ta)
    (htb : 0 < tb) (hne : 1 / qb - 1 / qa ≠ 0) (eqa : qa = xd / (kp * ta + xf))
    (eqb : qb = xd / (kp * tb + xf)) :
    kp * (tb - ta) / (1 / qb - 1 / qa) = xd := by
  subst eqb eqa
  grind

/-- For two different ferromagnet thicknesses, the ratio of the field-like to the damping-like efficiency equals (tb/qa − ta/qb)/(tb − ta). -/
theorem efficiency_ratio_from_two_thicknesses (xd xf kp ta tb qa qb : ℝ) (hxd : 0 < xd) (hxf : 0 < xf) (hkp : 0 < kp) (hta : 0 < ta)
    (htb : 0 < tb) (hne : tb - ta ≠ 0) (eqa : qa = xd / (kp * ta + xf))
    (eqb : qb = xd / (kp * tb + xf)) :
    (tb / qa - ta / qb) / (tb - ta) = xf / xd := by
  subst eqb eqa
  field_simp
  ring

end DampingLikeAndFieldLikeTorque
